import Mathlib

/-!
# The two-level Schottky anomaly with unequal degeneracies

Identical, independent, localised centres are in canonical equilibrium at temperature T; k is the Boltzmann constant. Each centre has only two levels: g0 states at energy 0 and g1 states at energy Dg > 0, a gap that does not depend on temperature. The variables are b = 1/(kT), the degeneracy ratio r = g1/g0 and the reduced gap x = Dg/(kT) = b·Dg. The single-centre partition function is z = g0 + g1·exp(−b·Dg), and the mean energy per centre is −d(ln z)/db. The following expressions are taken as given: the upper-level population p = r·exp(−x)/(1 + r·exp(−x)); the heat capacity per centre in units of k, Cf = r·x²·exp(−x)/(1 + r·exp(−x))²; and the entropy per centre in units of k, S/k = ln g0 + ln(1 + r·exp(−x)) + x·p. At fixed gap, T·d/dT = −x·d/dx.
-/

open Real

namespace TheTwoLevelSchottkyAnomalyWith

/-- The ratio p/(1 − p) of the upper-level population to the lower-level population equals r·exp(−x). -/
theorem population_ratio (x r p : ℝ) (hx : 0 < x) (hr : 0 < r) (hne : 1 - p ≠ 0)
    (ep : p = r * exp (-x) / (1 + r * exp (-x))) :
    p / (1 - p) = r * exp (-x) := by
  subst ep
  field_simp
  ring

/-- At fixed r, the derivative of the upper-level population with respect to x is −p(1 − p). -/
theorem upper_population_derivative (x r p : ℝ) (hx : 0 < x) (hr : 0 < r) (ep : p = r * exp (-x) / (1 + r * exp (-x))) :
    deriv (fun x ↦ r * exp (-x) / (1 + r * exp (-x))) x = (-p) * (1 - p) := by
  subst ep
  have hder : HasDerivAt (fun x ↦ r * exp (-x) / (1 + r * exp (-x))) _ x :=
    ((hasDerivAt_id' _).fun_neg.exp.const_mul r).fun_div (((hasDerivAt_id' _).fun_neg.exp.const_mul r).const_add 1) (by positivity)
  rw [hder.deriv]
  field_simp
  ring

/-- The mean energy per centre, −d(ln z)/db, equals the gap Dg times the upper-level population, written with r = g1/g0 and x = b·Dg. -/
theorem mean_energy_eq_gap_mul_upper_population (b Dg g0 g1 : ℝ) (hb : 0 < b) (hDg : 0 < Dg) (hg0 : 0 < g0) (hg1 : 0 < g1) :
    -deriv (fun b ↦ log (g0 + g1 * exp ((-b) * Dg))) b = Dg * (g1 / g0 * exp (-(b * Dg)) / (1 + g1 / g0 * exp (-(b * Dg)))) := by
  have hder : HasDerivAt (fun b ↦ log (g0 + g1 * exp ((-b) * Dg))) _ b :=
    ((((hasDerivAt_id' _).fun_neg.mul_const Dg).exp.const_mul g1).const_add g0).log (by positivity)
  rw [hder.deriv]
  field_simp

/-- The heat capacity per centre in units of k can be written as Cf = x²·p(1 − p). -/
theorem heat_capacity_in_terms_of_populations (x r Cf p : ℝ) (hx : 0 < x) (hr : 0 < r)
    (eCf : Cf = r * x ^ 2 * exp (-x) / (1 + r * exp (-x)) ^ 2)
    (ep : p = r * exp (-x) / (1 + r * exp (-x))) :
    Cf = x ^ 2 * p * (1 - p) := by
  subst ep eCf
  field_simp
  ring

/-- The expression r/(1 + r)², the coefficient of x² in the high-temperature form of Cf, is unchanged when r is replaced by 1/r. -/
theorem high_temperature_coefficient_invariant_under_ratio_inversion (r : ℝ) (hr : 0 < r) :
    1 / r / (1 + 1 / r) ^ 2 = r / (1 + r) ^ 2 := by
  field_simp
  ring

/-- At fixed r, the derivative of ln Cf with respect to x is 2/x − 1 + 2p. -/
theorem log_heat_capacity_derivative (x r p : ℝ) (hx : 0 < x) (hr : 0 < r) (ep : p = r * exp (-x) / (1 + r * exp (-x))) :
    deriv (fun x ↦ log (r * x ^ 2 * exp (-x) / (1 + r * exp (-x)) ^ 2)) x = 2 / x - 1 + 2 * p := by
  subst ep
  have hder : HasDerivAt (fun x ↦ log (r * x ^ 2 * exp (-x) / (1 + r * exp (-x)) ^ 2)) _ x :=
    (((((hasDerivAt_id' _).fun_pow 2).const_mul r).fun_mul (hasDerivAt_id' _).fun_neg.exp).fun_div ((((hasDerivAt_id' _).fun_neg.exp.const_mul r).const_add 1).fun_pow 2) (by positivity)).log (by positivity)
  rw [hder.deriv]
  field_simp
  ring

/-- At fixed degeneracies, −x times the derivative of the entropy S/k with respect to x equals the heat capacity Cf. -/
theorem heat_capacity_from_entropy_derivative (x r g0 Cf : ℝ) (hx : 0 < x) (hr : 0 < r) (hg0 : 0 < g0)
    (eCf : Cf = r * x ^ 2 * exp (-x) / (1 + r * exp (-x)) ^ 2) :
    (-x) * deriv (fun x ↦ log g0 + log (1 + r * exp (-x)) + x * (r * exp (-x) / (1 + r * exp (-x)))) x = Cf := by
  subst eCf
  have hder : HasDerivAt (fun x ↦ log g0 + log (1 + r * exp (-x)) + x * (r * exp (-x) / (1 + r * exp (-x)))) _ x :=
    (((((hasDerivAt_id' _).fun_neg.exp.const_mul r).const_add 1).log (by positivity)).const_add (log g0)).fun_add ((hasDerivAt_id' _).fun_mul (((hasDerivAt_id' _).fun_neg.exp.const_mul r).fun_div (((hasDerivAt_id' _).fun_neg.exp.const_mul r).const_add 1) (by positivity)))
  rw [hder.deriv]
  ring

/-- At x = 0, which corresponds to infinite temperature, the expression for the entropy S/k takes the value ln g0 + ln(1 + r). -/
theorem entropy_at_zero_reduced_gap (r g0 : ℝ) (hr : 0 < r) (hg0 : 0 < g0) :
    log g0 + log (1 + r * exp (-0)) + 0 * (r * exp (-0) / (1 + r * exp (-0))) = log g0 + log (1 + r) := by
  norm_num

end TheTwoLevelSchottkyAnomalyWith
